import Mathlib

/-!
# Strength gain of a ground silicon die from removing part of the crack depth

A ground, linear elastic silicon die carries sharp, independent surface cracks. A crack of depth a under tensile stress σ runs when Yσ√(πa) reaches the toughness Kc, with Y and Kc constant. Removing a surface layer of depth x shortens each surviving crack by x. When all cracks feel the same stress, the deepest controls failure. With aa its initial depth, the fracture stress rises by the gain √(aa/(aa − x)).

When each crack feels the reference stress times its own fixed weight, the opened crack with the largest weighted depth, weight² × depth, controls failure. In that case aa is the initial depth of a crack that controls both before and after removal, and ww is its positive weight.

The theorems evaluate the gain and the weighted depth at particular removals x. The hypothesis hne says that the remaining depth is nonzero.
-/

open Real

namespace StrengthGainOfAGroundSilicon

/-- Removing three quarters of the deepest crack's initial depth gives a fracture stress gain of 2. -/
theorem gain_two_at_three_quarters_removal (aa : ℝ) (haa : 0 < aa) (hne : aa - 3 * aa / 4 ≠ 0) :
    √(aa / (aa - 3 * aa / 4)) = 2 := by
  field_simp
  ring

/-- Removing half of the deepest crack's initial depth gives a fracture stress gain of √2. -/
theorem gain_sqrt_two_at_half_removal (aa : ℝ) (haa : 0 < aa) (hne : aa - aa / 2 ≠ 0) :
    √(aa / (aa - aa / 2)) = √2 := by
  field_simp
  ring

/-- Removing eight ninths of the deepest crack's initial depth gives a fracture stress gain of 3. -/
theorem gain_three_at_eight_ninths_removal (aa : ℝ) (haa : 0 < aa) (hne : aa - 8 * aa / 9 ≠ 0) :
    √(aa / (aa - 8 * aa / 9)) = 3 := by
  field_simp
  ring

/-- For any positive weight, removing three quarters of a crack's initial depth leaves one quarter of its initial weighted depth ww² · aa. -/
theorem weighted_depth_quartered_at_three_quarters_removal (aa ww : ℝ) (haa : 0 < aa) (hww : 0 < ww) :
    ww ^ 2 * (aa - 3 * aa / 4) = ww ^ 2 * aa / 4 := by
  ring

end StrengthGainOfAGroundSilicon
